import Mathlib

/-!
# Decay of the Green-Kubo integral for an interface between two finite blocks

Two isolated-as-a-pair blocks with heat capacities Ca and Cb, each internally equilibrated, share an interface of area As and thermal conductance Gs per unit area. The Green-Kubo estimate of Gs, integrated up to time t, is −Cr/As times the time derivative of the normalised autocorrelation of one block's excess energy, where Cr = Ca·Cb/(Ca + Cb). By Onsager's regression hypothesis, this autocorrelation is exp(−t/taus), with relaxation time taus = Ca·Cb/(Gs·As·(Ca + Cb)).

If the power crossing the interface instead follows the temperature difference with a memory time tm < taus/4, the estimate divided by Gs is [exp(−(1 − s)t/(2·tm)) − exp(−(1 + s)t/(2·tm))]/s, where s = √(1 − 4·tm/taus). The value s = 1 corresponds to infinite taus. These expressions are taken as premises, and all quantities are positive.
-/

open Real

namespace DecayOfTheGreenKuboIntegral

/-- For the energy autocorrelation exp(−t/taus), the Green-Kubo estimate, −Cr/As times its time derivative, equals Gs·exp(−t/taus). -/
theorem green_kubo_estimate_of_exponential_correlation (t Ca Cb Gs As taus : ℝ) (ht : 0 < t) (hCa : 0 < Ca) (hCb : 0 < Cb) (hGs : 0 < Gs)
    (hAs : 0 < As) (etaus : taus = Ca * Cb / (Gs * As * (Ca + Cb))) :
    (-Ca) * Cb / ((Ca + Cb) * As) * deriv (fun t ↦ exp ((-t) / (Ca * Cb / (Gs * As * (Ca + Cb))))) t = Gs * exp ((-t) / taus) := by
  subst etaus
  have hder : HasDerivAt (fun t ↦ exp ((-t) / (Ca * Cb / (Gs * As * (Ca + Cb))))) _ t :=
    ((hasDerivAt_id' _).fun_neg.div_const (Ca * Cb / (Gs * As * (Ca + Cb)))).exp
  rw [hder.deriv]
  field_simp

/-- At s = 1, the value corresponding to an infinite relaxation time, the two-exponential expression for the Green-Kubo estimate divided by Gs equals 1 − exp(−t/tm). -/
theorem memory_model_estimate_at_s_eq_one (t tm : ℝ) (ht : 0 < t) (htm : 0 < tm) :
    (exp ((-(1 - 1)) * t / (2 * tm)) - exp ((-(1 + 1)) * t / (2 * tm))) / 1 = 1 - exp ((-t) / tm) := by
  simp
  ring

end DecayOfTheGreenKuboIntegral
